import Mathlib

/-!
# Subthreshold swing of a double-gate fin transistor

An undoped fin, gated on both sides, is below threshold; mobile charge is neglected. L is the gate length, lam the scale length, g the gate voltage minus the flat-band voltage, and Vb the gate-independent potential at both channel ends. At zero drain bias, the potential at distance y from the source is φ(y) = g + (Vb − g)·cosh((y − L/2)/lam)/cosh(L/(2·lam)), with the electron barrier top at L/2.

For collision-free transport with Boltzmann statistics, the current is proportional to exp(−(B − b1·v)/th)·(1 − exp(−v/th)). Here v is the drain voltage, th = kT/q the thermal voltage, B the zero-bias barrier height above the source Fermi level in volts, and b1 the barrier lowering per unit drain voltage, taken as constant.

With x = L/(2·lam), the thermionic swing (gate-voltage change per decade of linear conductance) is th·ln 10/(1 − 1/cosh x); its long-gate value is th·ln 10. All parameters are taken positive.
-/

open Real

namespace SubthresholdSwingOfADoubleGate

/-- At the source end, y = 0, the hyperbolic-cosine potential profile equals Vb. -/
theorem potential_at_source_eq_end_potential (L lam g Vb : ℝ) (hL : 0 < L) (hlam : 0 < lam) (hg : 0 < g) (hVb : 0 < Vb) :
    g + (Vb - g) * cosh ((0 - L / 2) / lam) / cosh (L / (2 * lam)) = Vb := by
  simp only [Real.sinh_eq, Real.cosh_eq, Real.tanh_eq_sinh_div_cosh]
  field_simp
  ring

/-- At the drain end, y = L, the hyperbolic-cosine potential profile equals Vb. -/
theorem potential_at_drain_eq_end_potential (L lam g Vb : ℝ) (hL : 0 < L) (hlam : 0 < lam) (hg : 0 < g) (hVb : 0 < Vb) :
    g + (Vb - g) * cosh ((L - L / 2) / lam) / cosh (L / (2 * lam)) = Vb := by
  field_simp
  ring

/-- At fixed Vb, the derivative of the mid-channel potential with respect to the gate potential g is 1 − 1/cosh(L/(2·lam)). -/
theorem deriv_midchannel_potential_wrt_gate_potential (L lam g Vb : ℝ) (hL : 0 < L) (hlam : 0 < lam) (hg : 0 < g) (hVb : 0 < Vb) :
    deriv (fun g ↦ g + (Vb - g) * cosh ((L / 2 - L / 2) / lam) / cosh (L / (2 * lam))) g = 1 - 1 / cosh (L / (2 * lam)) := by
  have hder : HasDerivAt (fun g ↦ g + (Vb - g) * cosh ((L / 2 - L / 2) / lam) / cosh (L / (2 * lam))) _ g :=
    (hasDerivAt_id' _).fun_add ((((hasDerivAt_id' _).const_sub Vb).mul_const (cosh ((L / 2 - L / 2) / lam))).div_const (cosh (L / (2 * lam))))
  rw [hder.deriv]
  simp
  ring

/-- The derivative of the thermionic current, without its constant prefactor, with respect to the drain voltage at v = 0 is exp(−B/th)/th. It does not depend on the barrier-lowering coefficient b1. -/
theorem linear_conductance_independent_of_barrier_lowering (B th b1 : ℝ) (hB : 0 < B) (hth : 0 < th) (hb1 : 0 < b1) :
    deriv (fun v ↦ exp ((-(B - b1 * v)) / th) * (1 - exp ((-v) / th))) 0 = exp ((-B) / th) / th := by
  have hder : HasDerivAt (fun v ↦ exp ((-(B - b1 * v)) / th) * (1 - exp ((-v) / th))) _ 0 :=
    ((((hasDerivAt_id' _).const_mul b1).const_sub B).fun_neg.div_const th).exp.fun_mul (((hasDerivAt_id' _).fun_neg.div_const th).exp.const_sub 1)
  rw [hder.deriv]
  simp
  ring

/-- The fractional excess of the thermionic swing over its long-gate value, 1/(1 − 1/cosh x) − 1, equals 1/(cosh x − 1). -/
theorem fractional_excess_of_thermionic_swing (x : ℝ) (hx : 0 < x) (hne : 1 - 1 / cosh x ≠ 0) (hne1 : cosh x - 1 ≠ 0) :
    1 / (1 - 1 / cosh x) - 1 = 1 / (cosh x - 1) := by
  field_simp
  ring

end SubthresholdSwingOfADoubleGate
